import Mathlib

/-!
# Fields and charges in an Al₂O₃ gate dielectric on blocking SiC

A fully depleted n-type SiC drift layer (thickness l, absolute permittivity ks, uniform donor charge density qn) lies between a conducting substrate and an Al₂O₃ dielectric (thickness d, absolute permittivity ko, no volume charge) under a metal gate. The structure is static, planar and linear. The substrate is at voltage u above the gate; the SiC/Al₂O₃ interface carries a bias-independent sheet charge sg. Fields are positive towards the gate.

With UpS = qn·l²/(2ks), the SiC-equivalent thickness lS = l + ks·d/ko and fS = l/lS, Gauss's law gives the SiC surface field EsS = (u + UpS − sg·d/ko)/lS and the oxide field EoS = (ks/ko)(u + UpS)/lS + fS·sg/ko. The theorems take these expressions as given.

In the last theorem an interlayer (thickness di, absolute permittivity ki) with uncharged interfaces separates SiC and Al₂O₃; ef is the Al₂O₃ field.
-/

open Real

namespace FieldsAndChargesInAnAl

/-- Per unit area, the gate charge −ko·EoS, the interface charge sg, the donor charge qn·l and the charge ks·(EsS − qn·l/ks) on the face of the substrate sum to zero. -/
theorem gate_interface_donor_and_substrate_charges_sum_to_zero (ks ko qn l d u sg UpS lS fS EoS EsS : ℝ) (hks : 0 < ks) (hko : 0 < ko) (hqn : 0 < qn)
    (hl : 0 < l) (hd : 0 < d) (hu : 0 < u) (eUpS : UpS = qn * l ^ 2 / (2 * ks))
    (elS : lS = l + ks * d / ko) (efS : fS = l / lS)
    (eEoS : EoS = ks / ko * (u + UpS) / lS + fS * sg / ko)
    (eEsS : EsS = (u + UpS - sg * d / ko) / lS) :
    (-ko) * EoS + sg + qn * l + ks * (EsS - qn * l / ks) = 0 := by
  subst eEsS eEoS efS elS eUpS
  field_simp
  ring

/-- At fixed voltage u, the derivative of the oxide field with respect to the interface charge sg is fS/ko. -/
theorem oxide_field_derivative_wrt_interface_charge (ks ko qn l d u sg lS fS : ℝ) (hks : 0 < ks) (hko : 0 < ko) (hqn : 0 < qn) (hl : 0 < l)
    (hd : 0 < d) (hu : 0 < u) (elS : lS = l + ks * d / ko) (efS : fS = l / lS) :
    deriv (fun sg ↦ ks / ko * (u + qn * l ^ 2 / (2 * ks)) / (l + ks * d / ko) + l / (l + ks * d / ko) * sg / ko) sg = fS / ko := by
  subst efS elS
  have hder : HasDerivAt (fun sg ↦ ks / ko * (u + qn * l ^ 2 / (2 * ks)) / (l + ks * d / ko) + l / (l + ks * d / ko) * sg / ko) _ sg :=
    (((hasDerivAt_id' _).const_mul (l / (l + ks * d / ko))).div_const ko).const_add (ks / ko * (u + qn * l ^ 2 / (2 * ks)) / (l + ks * d / ko))
  rw [hder.deriv]
  ring

/-- At fixed voltage u, the derivative of the SiC surface field with respect to the interface charge sg is −(1 − fS)/ks. -/
theorem surface_field_derivative_wrt_interface_charge (ks ko qn l d u sg lS fS : ℝ) (hks : 0 < ks) (hko : 0 < ko) (hqn : 0 < qn) (hl : 0 < l)
    (hd : 0 < d) (hu : 0 < u) (elS : lS = l + ks * d / ko) (efS : fS = l / lS) :
    deriv (fun sg ↦ (u + qn * l ^ 2 / (2 * ks) - sg * d / ko) / (l + ks * d / ko)) sg = (-(1 - fS)) / ks := by
  subst efS elS
  have hder : HasDerivAt (fun sg ↦ (u + qn * l ^ 2 / (2 * ks) - sg * d / ko) / (l + ks * d / ko)) _ sg :=
    ((((hasDerivAt_id' _).mul_const d).div_const ko).const_sub (u + qn * l ^ 2 / (2 * ks))).div_const (l + ks * d / ko)
  rw [hder.deriv]
  field_simp
  ring

/-- With the field ko·ef/ki in the interlayer and ef in the Al₂O₃, the voltages across the two dielectrics add up to ef times the effective thickness d + ko·di/ki. -/
theorem dielectric_stack_voltage_eq_oxide_field_mul_effective_thickness (ko ki d di ef : ℝ) (hko : 0 < ko) (hki : 0 < ki) (hd : 0 < d) (hdi : 0 < di)
    (hef : 0 < ef) :
    ko * ef / ki * di + ef * d = ef * (d + ko * di / ki) := by
  ring

end FieldsAndChargesInAnAl
